import Mathlib

/-!
# Phases of a wave packet passing a conical intersection

A wave packet obeys iε∂ψ/∂t = (−ε²Δ/2 + q₁σz + q₂σx)ψ, where t is time and the small parameter ε is written ep. Its centre reaches the conical intersection q = 0 at t = 0, moving along q₁ with speed v.

Frame m follows classical motion in the potential mq₁ (m = ±1 for the two eigenvalue branches on the axis q₂ = 0, m = 0 for free motion). It has position xm = vt − mt²/2, momentum pₘ = v − mt and action Aₘ = v²t/2 − mvt² + m²t³/3, and carries the phase [Aₘ + pₘ(q₁ − xm)]/ε.

The scaled time is s = t/√ε, and y1 = (q₁ − vt)/√ε is the scaled longitudinal coordinate in frame 0. With y₂ = q₂/√ε, the envelope equation for m = ±1 contains the singular potential my₂²/(2·xm), which is removed by the factor exp(−imθy₂²/2), where θ = (1/v)·log|t/(1 − mt/(2v))|.
-/

open Real

namespace PhasesOfAWavePacketPassing

/-- For t > 0 and v > 0, with 1 − mt/(2v) and xm nonzero, the time derivative of the phase coefficient θ equals 1/xm, the reciprocal of the position of frame m. -/
theorem deriv_phase_coefficient_eq_inverse_position (t v m xm : ℝ) (ht : 0 < t) (hv : 0 < v) (hne : 1 - m * t / (2 * v) ≠ 0) (hne1 : xm ≠ 0)
    (exm : xm = v * t - m * t ^ 2 / 2) :
    deriv (fun t ↦ log (t / (1 - m * t / (2 * v))) / v) t = 1 / xm := by
  subst exm
  have hder : HasDerivAt (fun t ↦ log (t / (1 - m * t / (2 * v))) / v) _ t :=
    (((hasDerivAt_id' _).fun_div ((((hasDerivAt_id' _).const_mul m).div_const (2 * v)).const_sub 1) hne).log (by positivity)).div_const v
  rw [hder.deriv]
  field_simp
  ring

/-- For positive v, ε, y1 and s, at time t = √ε·s and position q₁ = vt + √ε·y1, the phase of frame m minus the phase of the freely moving frame 0 equals −m(vs²/2 + s·y1) − m²√ε·s³/6. -/
theorem phase_difference_between_frame_m_and_free_frame (v ep y1 s m : ℝ) (hv : 0 < v) (hep : 0 < ep) (hy1 : 0 < y1) (hs : 0 < s) :
    (v ^ 2 * (√ep * s) / 2 - m * v * (√ep * s) ^ 2 + m ^ 2 * (√ep * s) ^ 3 / 3 + (v - m * (√ep * s)) * (v * (√ep * s) + √ep * y1 - (v * (√ep * s) - m * (√ep * s) ^ 2 / 2)) - v ^ 2 * (√ep * s) / 2 - v * √ep * y1) / ep = (-m) * (v * s ^ 2 / 2 + s * y1) - m ^ 2 * √ep * s ^ 3 / 6 := by
  grind

end PhasesOfAWavePacketPassing
